import Mathlib

/-!
# Resistance drift against crystal growth in a phase-change cell

An amorphous plug of constant cross-section and initial length u crystallises from its ends at a constant total rate v, leaving the length u − vt at time t. Its resistivity drifts as tⁿ, where n > 0 is the drift exponent. The read is ohmic, and the resistance of the crystallised part and the leads is neglected. With s = vt/u the crystallised fraction, the resistance R is proportional to sⁿ(1 − s) for 0 < s < 1 and peaks at s = n/(1 + n). The apparent drift exponent is d ln R/d ln t = s · d ln R/ds. A second plug, written at the same time and otherwise identical, has L times the initial length. Its resistance divided by that of the first is (L − s)/(1 − s), with s the first plug's crystallised fraction. In the theorems, log is the natural logarithm.
-/

open Real

namespace ResistanceDriftAgainstCrystalGrowthIn

/-- For 0 < s < 1, the apparent drift exponent, s times the derivative of n ln s + ln(1 − s) with respect to s, equals n − s/(1 − s). -/
theorem apparent_drift_exponent_eq (s n : ℝ) (hs : 0 < s) (hn : 0 < n) (hne : 1 - s ≠ 0) :
    s * deriv (fun s ↦ n * log s + log (1 - s)) s = n - s / (1 - s) := by
  have hder : HasDerivAt (fun s ↦ n * log s + log (1 - s)) _ s :=
    (((hasDerivAt_id' _).log (by positivity)).const_mul n).fun_add (((hasDerivAt_id' _).const_sub 1).log hne)
  rw [hder.deriv]
  field_simp
  ring

/-- At s = n/(1 + n), the position of the first plug's resistance maximum, the resistance ratio (L − s)/(1 − s) of the two plugs equals L + n(L − 1). -/
theorem resistance_ratio_at_first_plug_maximum (n L : ℝ) (hn : 0 < n) (hL : 0 < L) (hne : 1 - n / (1 + n) ≠ 0) :
    (L - n / (1 + n)) / (1 - n / (1 + n)) = L + n * (L - 1) := by
  field_simp
  ring

end ResistanceDriftAgainstCrystalGrowthIn
